import Mathlib

/-!
# The planar liquid–vapour interface with a quartic free energy

A fluid at liquid–vapour coexistence has a number density varying along x, normal to a planar interface. Here q is the density minus the critical density, and v = dq/dx. The excess grand potential per area is the integral over x of Lq = Ks·v²/2 + fq, with constant gradient coefficient Ks > 0. The local term is the double well fq = (bs/4)(q² − ps²)², with bs > 0; vapour and liquid lie at q = −ps and q = ps > 0.

For a van der Waals fluid, ns is the critical density, kTc is Boltzmann's constant times the critical temperature T_c, and ts = 1 − T/T_c > 0 at temperature T. The local term's limiting form for small ts, ns·kTc·ts²·(9/64)(z² − 4)² with z = q/(ns√ts), is taken as given. In this model bc and pc play the roles of bs and ps.
-/

open Real

namespace ThePlanarLiquidVapourInterfaceWith

/-- For the quartic double well, the Beltrami expression v·∂Lq/∂v − Lq, with the derivative taken at fixed q, equals the gradient term Ks·v²/2 minus the local term fq. -/
theorem beltrami_expression_eq_gradient_term_sub_local_term (q v Ks bs ps fq Lq : ℝ) (hKs : 0 < Ks) (hbs : 0 < bs) (hps : 0 < ps)
    (efq : fq = bs / 4 * (q ^ 2 - ps ^ 2) ^ 2) (eLq : Lq = Ks * v ^ 2 / 2 + fq) :
    v * deriv (fun v ↦ Ks * v ^ 2 / 2 + bs / 4 * (q ^ 2 - ps ^ 2) ^ 2) v - Lq = Ks * v ^ 2 / 2 - fq := by
  subst eLq efq
  have hder : HasDerivAt (fun v ↦ Ks * v ^ 2 / 2 + bs / 4 * (q ^ 2 - ps ^ 2) ^ 2) _ v :=
    ((((hasDerivAt_id' _).fun_pow 2).const_mul Ks).div_const 2).add_const (bs / 4 * (q ^ 2 - ps ^ 2) ^ 2)
  rw [hder.deriv]
  ring

/-- For the quartic double well, the square of √(Ks·bs/2)·(ps² − q²), the integrand of the interface energy as an integral over q between the wells, equals 2·Ks·fq. -/
theorem square_of_interface_energy_integrand (q Ks bs ps fq : ℝ) (hKs : 0 < Ks) (hbs : 0 < bs) (hps : 0 < ps)
    (efq : fq = bs / 4 * (q ^ 2 - ps ^ 2) ^ 2) :
    (√(Ks * bs / 2) * (ps ^ 2 - q ^ 2)) ^ 2 = 2 * Ks * fq := by
  subst efq
  field_simp
  rw [Real.sq_sqrt (by positivity)]
  ring

/-- The limiting van der Waals quartic ns·kTc·ts²·(9/64)(z² − 4)², with z = q/(ns√ts), equals the double well (bc/4)(q² − pc²)² with bc = 9·kTc/(16·ns³) and pc = 2·ns·√ts. -/
theorem van_der_waals_limiting_quartic_eq_double_well (q ns kTc ts bc pc : ℝ) (hns : 0 < ns) (hkTc : 0 < kTc) (hts : 0 < ts)
    (ebc : bc = 9 * kTc / (16 * ns ^ 3)) (epc : pc = 2 * ns * √ts) :
    ns * kTc * ts ^ 2 * 9 / 64 * ((q / (ns * √ts)) ^ 2 - 4) ^ 2 = bc / 4 * (q ^ 2 - pc ^ 2) ^ 2 := by
  subst epc ebc
  grind

end ThePlanarLiquidVapourInterfaceWith
